import Mathlib

/-!
# Thermal desorption with readsorption at finite pumping speed

HCl desorbs from a wall section of area A with ns adsorption sites per unit area, of which the fraction th is occupied. Desorption is first order with rate constant k. Gas molecules of mean speed v strike the section and stick with probability s0·(1 − th). A pump of volumetric speed S1 is the only other sink, and the gas is quasi-steady with uniform number density nst. The readsorption number s0·A·v/(4·S1) is written gs or g. Qs is the derivative of th/(1 + g·(1 − th)), the net desorption rate per site divided by k, with respect to th.

For the isosteric heat, the gas has the wall temperature T and is in Langmuir equilibrium with the section. There x = k_B·T, Ea is the desorption energy and Es the activation energy of sticking, both per molecule. At fixed coverage the pressure is proportional to √x·exp(−(Ea − Es)/x).
-/

open Real

namespace ThermalDesorptionWithReadsorptionAtFinite

/-- At the gas density nst, desorption from the section equals readsorption plus removal by the pump. -/
theorem quasi_steady_density_balances_gas (k th s0 ns A v S1 nst : ℝ) (hk : 0 < k) (hth : 0 < th) (hs0 : 0 < s0) (hns : 0 < ns)
    (hA : 0 < A) (hv : 0 < v) (hS1 : 0 < S1) (hne : S1 + A * s0 * (1 - th) * v / 4 ≠ 0)
    (enst : nst = A * ns * k * th / (S1 + A * s0 * (1 - th) * v / 4)) :
    A * ns * k * th - A * s0 * (1 - th) * nst * v / 4 - S1 * nst = 0 := by
  subst enst
  grind

/-- At the quasi-steady gas density, the desorption rate per site minus the readsorption rate per site equals k·th/(1 + gs·(1 − th)). -/
theorem net_desorption_rate_with_readsorption (k th s0 ns A v S1 gs nst : ℝ) (hk : 0 < k) (hth : 0 < th) (hs0 : 0 < s0) (hns : 0 < ns)
    (hA : 0 < A) (hv : 0 < v) (hS1 : 0 < S1) (hne : S1 + A * s0 * (1 - th) * v / 4 ≠ 0)
    (hne1 : 1 + gs * (1 - th) ≠ 0) (egs : gs = s0 * A * v / (4 * S1))
    (enst : nst = A * ns * k * th / (S1 + A * s0 * (1 - th) * v / 4)) :
    k * th - s0 * (1 - th) * nst * v / (4 * ns) = k * th / (1 + gs * (1 - th)) := by
  subst enst egs
  grind

/-- For a pressure proportional to √x·exp(−(Ea − Es)/x), the isosteric heat per molecule is the desorption energy minus the activation energy of sticking, plus k_B·T/2. -/
theorem isosteric_heat_from_equilibrium_pressure (Ea Es x : ℝ) (hEa : 0 < Ea) (hEs : 0 < Es) (hx : 0 < x) :
    x ^ 2 * deriv (fun x ↦ log (√x * exp ((-(Ea - Es)) / x))) x = Ea - Es + x / 2 := by
  have hder : HasDerivAt (fun x ↦ log (√x * exp ((-(Ea - Es)) / x))) _ x :=
    (((hasDerivAt_id' _).sqrt (by positivity)).fun_mul ((hasDerivAt_const _ (-(Ea - Es))).fun_div (hasDerivAt_id' _) (by positivity)).exp).log (by positivity)
  rw [hder.deriv]
  field_simp
  rw [Real.sq_sqrt (by positivity)]
  ring

/-- The derivative of th/(1 + g·(1 − th)), the net desorption rate per site divided by k, with respect to coverage is (1 + g)/(1 + g·(1 − th))². -/
theorem deriv_net_rate_over_k_wrt_coverage (th g : ℝ) (hth : 0 < th) (hg : 0 < g) (hne : 1 + g * (1 - th) ≠ 0)
    (hne1 : (1 + g * (1 - th)) ^ 2 ≠ 0) :
    deriv (fun th ↦ th / (1 + g * (1 - th))) th = (1 + g) / (1 + g * (1 - th)) ^ 2 := by
  have hder : HasDerivAt (fun th ↦ th / (1 + g * (1 - th))) _ th :=
    (hasDerivAt_id' _).fun_div ((((hasDerivAt_id' _).const_sub 1).const_mul g).const_add 1) hne
  rw [hder.deriv]
  ring

end ThermalDesorptionWithReadsorptionAtFinite
